import Mathlib

/-!
# Spin-to-charge conversion at a Rashba interface

Electrons at a Rashba interface, H = ħ²k²/(2m) + α(kₓσ_y − k_yσₓ), take up spin from a contact polarised along y and carry a charge current along x. Here ms is the mass m, al is α > 0, hb is ħ, and ef is the Fermi energy, measured from the branch crossing at k = 0. The Fermi contours are circles: the inner one, of radius kp, has mean σ_y n_y = kₓ/k; the outer one, of radius km, has n_y = −kₓ/k. qs is the Rashba wavenumber mα/ħ², k0s the mean of the two radii, and vs = ħ·k0s/m. The contact's chemical potentials are shifted by ±dl for spin ±y, and it exchanges electrons with all interface states at the rate gam. At zero temperature and to first order in dl, the occupations deviate from equilibrium by us·n_y·δ(E − ef) and relax with the time tau.
-/

open Real

namespace SpinToChargeConversionAtA

/-- For the amplitude us = gam·tau·dl/(1 + gam·tau), the net inflow from the contact, gam·(dl − us), equals the relaxation rate us/tau. -/
theorem contact_inflow_balances_relaxation (tau gam dl us : ℝ) (htau : 0 < tau) (hgam : 0 < gam) (hdl : 0 < dl)
    (eus : us = gam * tau * dl / (1 + gam * tau)) :
    gam * (dl - us) = us / tau := by
  subst eus
  field_simp
  ring

/-- On the inner Fermi contour, the derivative of the upper branch energy with respect to the wavenumber, divided by ħ, is vs = ħ·k0s/m. -/
theorem group_speed_on_inner_contour (ms al hb ef qs k0s kp vs : ℝ) (hms : 0 < ms) (hal : 0 < al) (hhb : 0 < hb)
    (hef : 0 < ef) (eqs : qs = ms * al / hb ^ 2)
    (ek0s : k0s = √(qs ^ 2 + 2 * ms * ef / hb ^ 2)) (ekp : kp = k0s - qs)
    (evs : vs = hb * k0s / ms) :
    deriv (fun kk ↦ hb ^ 2 * kk ^ 2 / (2 * ms) + al * kk) kp / hb = vs := by
  subst evs ekp ek0s eqs
  have hder : HasDerivAt (fun kk ↦ hb ^ 2 * kk ^ 2 / (2 * ms) + al * kk) _ (√((ms * al / hb ^ 2) ^ 2 + 2 * ms * ef / hb ^ 2) - ms * al / hb ^ 2) :=
    ((((hasDerivAt_id' _).fun_pow 2).const_mul (hb ^ 2)).div_const (2 * ms)).fun_add ((hasDerivAt_id' _).const_mul al)
  rw [hder.deriv]
  grind

/-- On the outer Fermi contour, the derivative of the lower branch energy with respect to the wavenumber, divided by ħ, is vs = ħ·k0s/m. -/
theorem group_speed_on_outer_contour (ms al hb ef qs k0s km vs : ℝ) (hms : 0 < ms) (hal : 0 < al) (hhb : 0 < hb)
    (hef : 0 < ef) (eqs : qs = ms * al / hb ^ 2)
    (ek0s : k0s = √(qs ^ 2 + 2 * ms * ef / hb ^ 2)) (ekm : km = k0s + qs)
    (evs : vs = hb * k0s / ms) :
    deriv (fun kk ↦ hb ^ 2 * kk ^ 2 / (2 * ms) - al * kk) km / hb = vs := by
  subst evs ekm ek0s eqs
  have hder : HasDerivAt (fun kk ↦ hb ^ 2 * kk ^ 2 / (2 * ms) - al * kk) _ (√((ms * al / hb ^ 2) ^ 2 + 2 * ms * ef / hb ^ 2) + ms * al / hb ^ 2) :=
    ((((hasDerivAt_id' _).fun_pow 2).const_mul (hb ^ 2)).div_const (2 * ms)).fun_sub ((hasDerivAt_id' _).const_mul al)
  rw [hder.deriv]
  grind

/-- For the deviation of the occupations from equilibrium, the total of ħkₓ/m divided by the total of n_y is −2α/ħ. -/
theorem kinetic_velocity_per_spin (ms al hb ef qs k0s km kp : ℝ) (hms : 0 < ms) (hal : 0 < al) (hhb : 0 < hb)
    (hef : 0 < ef) (hne : kp + km ≠ 0) (eqs : qs = ms * al / hb ^ 2)
    (ek0s : k0s = √(qs ^ 2 + 2 * ms * ef / hb ^ 2)) (ekm : km = k0s + qs)
    (ekp : kp = k0s - qs) :
    hb / ms * (kp ^ 2 - km ^ 2) / (kp + km) = (-2) * al / hb := by
  subst ekp ekm ek0s eqs
  field_simp
  ring

/-- The electron density per area of the two filled Fermi discs, (kp² + km²)/(4π), equals (k0s² + qs²)/(2π). -/
theorem sheet_density_from_contour_radii (ms al hb ef qs k0s km kp : ℝ) (hms : 0 < ms) (hal : 0 < al) (hhb : 0 < hb)
    (hef : 0 < ef) (eqs : qs = ms * al / hb ^ 2)
    (ek0s : k0s = √(qs ^ 2 + 2 * ms * ef / hb ^ 2)) (ekm : km = k0s + qs)
    (ekp : kp = k0s - qs) :
    (kp ^ 2 + km ^ 2) / (4 * π) = (k0s ^ 2 + qs ^ 2) / (2 * π) := by
  subst ekp ekm ek0s eqs
  ring

/-- Let the contact coupling be weak and the relaxation times be tau·(1 − eta) on the inner and tau·(1 + eta) on the outer contour, with eta > 0. The charge current per width along x, divided by the spin current (−e times the σ_y deposited per area and time), is then −vs·tau·(qs/k0s + eta). -/
theorem conversion_length_with_relaxation_mismatch (ms al hb ef tau eta qs k0s km kp vs : ℝ) (hms : 0 < ms) (hal : 0 < al) (hhb : 0 < hb)
    (hef : 0 < ef) (htau : 0 < tau) (heta : 0 < eta) (hne : kp + km ≠ 0)
    (eqs : qs = ms * al / hb ^ 2) (ek0s : k0s = √(qs ^ 2 + 2 * ms * ef / hb ^ 2))
    (ekm : km = k0s + qs) (ekp : kp = k0s - qs) (evs : vs = hb * k0s / ms) :
    vs * (kp * tau * (1 - eta) - km * tau * (1 + eta)) / (kp + km) = (-vs) * tau * (qs / k0s + eta) := by
  subst evs ekp ekm ek0s eqs
  field_simp
  ring

end SpinToChargeConversionAtA
